import Mathlib

/-!
# Energy estimation in a voltage-biased transition-edge sensor

A transition-edge sensor at bias voltage Vs has operating temperature T0, resistance R0 there, logarithmic resistance slope als, and Johnson voltage es. A photon arrives at time t = 0. Otherwise the linearised excess heat content x and recorded drop in Joule power yy obey yy = aa·x − w and dx/dt = −x/ts − yy + p. Here ts is the thermal time, Ls the loop gain, and aa = Ls/ts. The phonon noise p and Johnson noise power w are independent, white and Gaussian; qq and rr are half their respective one-sided spectral densities. The optimal filter's rate gs satisfies gs² = 1/ts² + aa²·qq/rr.

The heat content is estimated, with centre mm and variance Sg, in time steps dt: forward from readings before the photon, and backward from readings after it. The theorems take their variables, including es, t, mm and yy, to be positive.
-/

open Real

namespace EnergyEstimationInAVoltageBiased

/-- At the operating temperature, the derivative of the electrical power Vs·(Vs + es)/R with respect to the Johnson voltage es is the operating current Vs/R0, where R is the sensor's resistance. -/
theorem power_slope_in_johnson_voltage_eq_bias_current (T0 Vs R0 als es : ℝ) (hT0 : 0 < T0) (hVs : 0 < Vs) (hR0 : 0 < R0) (hals : 0 < als)
    (hes : 0 < es) (hne : R0 * (1 + als * (T0 - T0) / T0) ≠ 0) :
    deriv (fun es ↦ Vs * (Vs + es) / (R0 * (1 + als * (T0 - T0) / T0))) es = Vs / R0 := by
  have hder : HasDerivAt (fun es ↦ Vs * (Vs + es) / (R0 * (1 + als * (T0 - T0) / T0))) _ es :=
    (((hasDerivAt_id' _).const_add Vs).const_mul Vs).div_const (R0 * (1 + als * (T0 - T0) / T0))
  rw [hder.deriv]
  ring

/-- For t > 0 and the weight u = exp(−gs·t), the filter ((1 + Ls)·u − ts·du/dt)/Ls applied to the record equals (1 + Ls + gs·ts)·exp(−gs·t)/Ls. -/
theorem filter_weight_after_arrival (ts Ls gs t : ℝ) (hts : 0 < ts) (hLs : 0 < Ls) (hgs : 0 < gs) (ht : 0 < t) :
    ((1 + Ls) * exp ((-gs) * t) - ts * deriv (fun t ↦ exp ((-gs) * t)) t) / Ls = (1 + Ls + gs * ts) * exp ((-gs) * t) / Ls := by
  have hder : HasDerivAt (fun t ↦ exp ((-gs) * t)) _ t :=
    ((hasDerivAt_id' _).const_mul (-gs)).exp
  rw [hder.deriv]
  ring

/-- For one forward step, a reading followed by a transition, the derivative of the updated variance with respect to dt at dt = 0 is −2·Sg/ts + qq − aa²·Sg²/rr. -/
theorem forward_variance_rate (ts aa Sg qq rr : ℝ) (hts : 0 < ts) (haa : 0 < aa) (hSg : 0 < Sg) (hqq : 0 < qq)
    (hrr : 0 < rr) (hne : 1 + aa ^ 2 * Sg * 0 / rr ≠ 0) :
    deriv (fun dt ↦ (1 - dt / ts) ^ 2 * Sg / (1 + aa ^ 2 * Sg * dt / rr) + qq * dt) 0 = (-2) * Sg / ts + qq - aa ^ 2 * Sg ^ 2 / rr := by
  have hder : HasDerivAt (fun dt ↦ (1 - dt / ts) ^ 2 * Sg / (1 + aa ^ 2 * Sg * dt / rr) + qq * dt) _ 0 :=
    ((((((hasDerivAt_id' _).div_const ts).const_sub 1).fun_pow 2).mul_const Sg).fun_div ((((hasDerivAt_id' _).const_mul (aa ^ 2 * Sg)).div_const rr).const_add 1) (by positivity)).fun_add ((hasDerivAt_id' _).const_mul qq)
  rw [hder.deriv]
  ring

/-- For one backward step, a transition followed by a reading, the derivative of the updated variance with respect to dt at dt = 0 is 2·Sg/ts + qq − aa²·Sg²/rr. -/
theorem backward_variance_rate (ts aa Sg qq rr : ℝ) (hts : 0 < ts) (haa : 0 < aa) (hSg : 0 < Sg) (hqq : 0 < qq)
    (hrr : 0 < rr) (hne : (1 - 0 / ts) ^ 2 / (Sg + qq * 0) + aa ^ 2 * 0 / rr ≠ 0)
    (hne1 : Sg + qq * 0 ≠ 0) :
    deriv (fun dt ↦ 1 / ((1 - dt / ts) ^ 2 / (Sg + qq * dt) + aa ^ 2 * dt / rr)) 0 = 2 * Sg / ts + qq - aa ^ 2 * Sg ^ 2 / rr := by
  have hder : HasDerivAt (fun dt ↦ 1 / ((1 - dt / ts) ^ 2 / (Sg + qq * dt) + aa ^ 2 * dt / rr)) _ 0 :=
    (hasDerivAt_const _ 1).fun_div ((((((hasDerivAt_id' _).div_const ts).const_sub 1).fun_pow 2).fun_div (((hasDerivAt_id' _).const_mul qq).const_add Sg) (by positivity)).fun_add (((hasDerivAt_id' _).const_mul (aa ^ 2)).div_const rr)) (by positivity)
  rw [hder.deriv]
  grind

/-- For one forward step, the derivative of the updated centre with respect to dt at dt = 0 is the drift −(mm/ts + yy) plus the gain aa·Sg/rr times the reading's deviation yy − aa·mm. -/
theorem forward_centre_rate (ts aa Sg rr mm yy : ℝ) (hts : 0 < ts) (haa : 0 < aa) (hSg : 0 < Sg) (hrr : 0 < rr)
    (hmm : 0 < mm) (hyy : 0 < yy) (hne : 1 + aa ^ 2 * Sg * 0 / rr ≠ 0) :
    deriv (fun dt ↦ (1 - dt / ts) * (mm + Sg / (1 + aa ^ 2 * Sg * dt / rr) * aa * dt * (yy - aa * mm) / rr) - yy * dt) 0 = (-(mm / ts + yy)) + aa * Sg / rr * (yy - aa * mm) := by
  have hder : HasDerivAt (fun dt ↦ (1 - dt / ts) * (mm + Sg / (1 + aa ^ 2 * Sg * dt / rr) * aa * dt * (yy - aa * mm) / rr) - yy * dt) _ 0 :=
    ((((hasDerivAt_id' _).div_const ts).const_sub 1).fun_mul (((((((hasDerivAt_const _ Sg).fun_div ((((hasDerivAt_id' _).const_mul (aa ^ 2 * Sg)).div_const rr).const_add 1) (by positivity)).mul_const aa).fun_mul (hasDerivAt_id' _)).mul_const (yy - aa * mm)).div_const rr).const_add mm)).fun_sub ((hasDerivAt_id' _).const_mul yy)
  rw [hder.deriv]
  ring

/-- At the variance Sg = (rr/aa²)·(gs − 1/ts), the loss terms 2·Sg/ts + aa²·Sg²/rr of the forward variance rate add up to rr·(gs² − 1/ts²)/aa². -/
theorem forward_variance_loss_at_steady_value (ts aa gs rr : ℝ) (hts : 0 < ts) (haa : 0 < aa) (hgs : 0 < gs) (hrr : 0 < rr) :
    2 * rr / aa ^ 2 * (gs - 1 / ts) / ts + rr / aa ^ 2 * (gs - 1 / ts) ^ 2 = rr * (gs ^ 2 - 1 / ts ^ 2) / aa ^ 2 := by
  ring

/-- With the steady gain (gs + 1/ts)·ts/Ls, the rate of change of the backward centre in reversed time equals a decay term −gs·mm plus the reading yy weighted by (gs·ts + 1 + Ls)/Ls. -/
theorem backward_centre_rate_at_steady_gain (ts Ls gs mm yy : ℝ) (hts : 0 < ts) (hLs : 0 < Ls) (hgs : 0 < gs) (hmm : 0 < mm)
    (hyy : 0 < yy) :
    mm / ts + yy + (gs + 1 / ts) * (ts / Ls) * (yy - Ls * mm / ts) = (-gs) * mm + (gs * ts + 1 + Ls) * yy / Ls := by
  field_simp
  ring

/-- With the steady gain (gs − 1/ts)·ts/Ls, the rate of change of the forward centre equals a decay term −gs·mm plus the reading yy weighted by (gs·ts − 1 − Ls)/Ls. -/
theorem forward_centre_rate_at_steady_gain (ts Ls gs mm yy : ℝ) (hts : 0 < ts) (hLs : 0 < Ls) (hgs : 0 < gs) (hmm : 0 < mm)
    (hyy : 0 < yy) :
    (-(mm / ts + yy)) + (gs - 1 / ts) * (ts / Ls) * (yy - Ls * mm / ts) = (-gs) * mm + (gs * ts - 1 - Ls) * yy / Ls := by
  field_simp
  ring

end EnergyEstimationInAVoltageBiased
